import Mathlib

/-!
# Ring coupled-cluster doubles and RPA: steps toward the high-density logarithm of the electron gas

For the uniform electron gas (N electrons in volume L³, Hartree atomic units), direct-ring coupled-cluster doubles gives the random-phase approximation correlation energy. Each momentum transfer q contributes (1/2π)∫[ln(1+Q) − Q]dν over imaginary frequencies ν > 0, where Q is the Coulomb interaction times the particle–hole response, taken positive.

The symbol kf is the Fermi wave number, so L³/N = 3π²/kf³. For N → ∞, with x = q/kf and u = ν/(q·kf), the energy per electron is a prefactor times ∫du∫x³[ln(1+Q) − Q]dx. For x ≪ 1, Q = z/x², where z = λR(u), λ = 4/(π·kf) and R(u) = 1 − u·arctan(1/u). The symbol s is the squared upper limit of the x integral over this region. For small z, that integral behaves as (z²/4)ln z. In the theorems, log is the natural logarithm.
-/

open Real

namespace RingCoupledClusterDoublesAndRpa

/-- For kf > 0, the volume per electron 3π²/kf³, the factor 4π/(2π)³ from turning the sum over q into a radial integral, the factors kf³ and kf² from changing to x and u, and the 1/(2π) of the frequency integral multiply to 3kf²/(4π). -/
theorem energy_per_electron_prefactor (kf : ℝ) (hkf : 0 < kf) :
    3 * π ^ 2 / kf ^ 3 * (4 * π / (2 * π) ^ 3) * kf ^ 3 * kf ^ 2 / (2 * π) = 3 * kf ^ 2 / (4 * π) := by
  field_simp
  ring

/-- For s > 0 and z > 0, the derivative of ¼[s² ln(1 + z/s) − zs − z² ln(1 + s/z)] with respect to s is ½[s ln(1 + z/s) − z]. This is the small-transfer integrand of the correlation energy, written in the variable s = x². -/
theorem small_transfer_integrand_antiderivative (s z : ℝ) (hs : 0 < s) (hz : 0 < z) :
    deriv (fun s ↦ (s ^ 2 * log (1 + z / s) - z * s - z ^ 2 * log (1 + s / z)) / 4) s = (s * log (1 + z / s) - z) / 2 := by
  have hder : HasDerivAt (fun s ↦ (s ^ 2 * log (1 + z / s) - z * s - z ^ 2 * log (1 + s / z)) / 4) _ s :=
    (((((hasDerivAt_id' _).fun_pow 2).fun_mul ((((hasDerivAt_const _ z).fun_div (hasDerivAt_id' _) (by positivity)).const_add 1).log (by positivity))).fun_sub ((hasDerivAt_id' _).const_mul z)).fun_sub (((((hasDerivAt_id' _).div_const z).const_add 1).log (by positivity)).const_mul (z ^ 2))).div_const 4
  rw [hder.deriv]
  field_simp
  ring

/-- For kf > 0, the prefactor 3kf²/(4π) times λ²/4, with λ = 4/(π·kf), equals 3/π³, independent of kf. This is the factor that multiplies ln λ · ∫R² du in the correlation energy per electron. -/
theorem logarithm_prefactor_eq_three_div_pi_cubed (kf : ℝ) (hkf : 0 < kf) :
    3 * kf ^ 2 / (4 * π) * (4 / (π * kf)) ^ 2 / 4 = 3 / π ^ 3 := by
  field_simp

end RingCoupledClusterDoublesAndRpa
